import Mathlib

/-!
# Sensitivity of the moiré period of a bonded interface to lattice period, misfit and twist

Two unstrained square lattices with nearly equal periods p₁ and p₂ meet at a flat, untilted interface, twisted by a small angle θ. Their moiré period D is also the dislocation spacing if each moiré cycle relaxes into one dislocation. In the theorems, ps = √(p₁p₂) is the geometric mean period, fs = (p₁ − p₂)/ps is the misfit, and ts = 2 sin(θ/2) is the twist parameter, approximately θ. All three are assumed positive. The formula D = ps/√(fs² + ts²), which follows from the law of cosines for the reciprocal vectors, is taken as given. Each theorem computes a logarithmic derivative of D: the fractional change of D per fractional change of one variable, with the other two fixed. Here log is the natural logarithm. The misfit weight is w_f = fs²/(fs² + ts²), and the twist weight is w_t = 1 − w_f.
-/

open Real

namespace SensitivityOfTheMoirPeriodOf

/-- At fixed misfit and twist, the logarithmic derivative of the moiré period with respect to the mean lattice period is one: ps · ∂(ln D)/∂ps = 1. -/
theorem moire_period_log_sensitivity_to_mean_period_eq_one (ps fs ts : ℝ) (hps : 0 < ps) (hfs : 0 < fs) (hts : 0 < ts) :
    ps * deriv (fun ps ↦ log (ps / √(fs ^ 2 + ts ^ 2))) ps = 1 := by
  have hder : HasDerivAt (fun ps ↦ log (ps / √(fs ^ 2 + ts ^ 2))) _ ps :=
    ((hasDerivAt_id' _).div_const (√(fs ^ 2 + ts ^ 2))).log (by positivity)
  rw [hder.deriv]
  field_simp

/-- At fixed mean period and twist, the logarithmic derivative of the moiré period with respect to the misfit is minus the misfit weight: fs · ∂(ln D)/∂fs = −fs²/(fs² + ts²). -/
theorem moire_period_log_sensitivity_to_misfit_eq_neg_misfit_weight (ps fs ts : ℝ) (hps : 0 < ps) (hfs : 0 < fs) (hts : 0 < ts) :
    fs * deriv (fun fs ↦ log (ps / √(fs ^ 2 + ts ^ 2))) fs = (-fs ^ 2) / (fs ^ 2 + ts ^ 2) := by
  have hder : HasDerivAt (fun fs ↦ log (ps / √(fs ^ 2 + ts ^ 2))) _ fs :=
    ((hasDerivAt_const _ ps).fun_div ((((hasDerivAt_id' _).fun_pow 2).add_const (ts ^ 2)).sqrt (by positivity)) (by positivity)).log (by positivity)
  rw [hder.deriv]
  field_simp
  rw [Real.sq_sqrt (by positivity)]
  ring

/-- At fixed mean period and misfit, the logarithmic derivative of the moiré period with respect to the twist parameter is minus the twist weight: ts · ∂(ln D)/∂ts = −(1 − fs²/(fs² + ts²)). -/
theorem moire_period_log_sensitivity_to_twist_eq_neg_twist_weight (ps fs ts : ℝ) (hps : 0 < ps) (hfs : 0 < fs) (hts : 0 < ts) :
    ts * deriv (fun ts ↦ log (ps / √(fs ^ 2 + ts ^ 2))) ts = -(1 - fs ^ 2 / (fs ^ 2 + ts ^ 2)) := by
  have hder : HasDerivAt (fun ts ↦ log (ps / √(fs ^ 2 + ts ^ 2))) _ ts :=
    ((hasDerivAt_const _ ps).fun_div ((((hasDerivAt_id' _).fun_pow 2).const_add (fs ^ 2)).sqrt (by positivity)) (by positivity)).log (by positivity)
  rw [hder.deriv]
  field_simp
  rw [Real.sq_sqrt (by positivity)]
  ring

end SensitivityOfTheMoirPeriodOf
